import Mathlib

/-!
# Bilinearly coupled oscillators: second-order zero-point shift, dipole attraction and coupled LC resonators

Two quantum harmonic oscillators with mass m, coordinates x, y and angular frequencies wa, wb interact through c·x·y; hb is ħ. The dimensionless coupling is k = c/(m·wa·wb), and rs = wa·wb/(wa + wb)². The second-order ground-state shift, −hb·c²/(4m²·wa·wb·(wa + wb)), is taken as given; E2s denotes its expression through k and rs.

For two identical isotropic Drude oscillators with dipole coupling, wa is their common angular frequency, al their polarisability volume and Rd their separation. Their second-order energy, −3·hb·wa·al²/(4·Rd⁶), is also taken as given.

For two LC resonators, Ca and Cb are the capacitances to ground and Ck is the capacitance joining them. Dets = (Ca + Ck)(Cb + Ck) − Ck² is the determinant of the capacitance matrix.

The quantities m, wa, wb, hb, k, al, Rd, Ca, Cb and Ck are assumed positive.
-/

open Real

namespace BilinearlyCoupledOscillatorsSecondOrderZero

/-- With the coupling constant c = k·m·wa·wb, the second-order shift −hb·c²/(4m²·wa·wb·(wa + wb)) equals E2s = −hb·(wa + wb)·rs·k²/4. -/
theorem second_order_shift_in_dimensionless_parameters (m wa wb hb k rs E2s : ℝ) (hm : 0 < m) (hwa : 0 < wa) (hwb : 0 < wb) (hhb : 0 < hb)
    (hk : 0 < k) (ers : rs = wa * wb / (wa + wb) ^ 2)
    (eE2s : E2s = (-hb) * (wa + wb) * rs * k ^ 2 / 4) :
    (-hb) * (k * m * wa * wb) ^ 2 / (4 * m ^ 2 * wa * wb * (wa + wb)) = E2s := by
  subst eE2s ers
  field_simp

/-- The force between two Drude oscillators, taken as minus the derivative of the second-order energy −3·hb·wa·al²/(4·Rd⁶) with respect to the separation Rd, equals −9·hb·wa·al²/(2·Rd⁷). -/
theorem force_from_second_order_dipole_energy (wa hb Rd al : ℝ) (hwa : 0 < wa) (hhb : 0 < hb) (hRd : 0 < Rd) (hal : 0 < al) :
    -deriv (fun Rd ↦ (-3) * hb * wa * al ^ 2 / (4 * Rd ^ 6)) Rd = (-9) * hb * wa * al ^ 2 / (2 * Rd ^ 7) := by
  have hder : HasDerivAt (fun Rd ↦ (-3) * hb * wa * al ^ 2 / (4 * Rd ^ 6)) _ Rd :=
    (hasDerivAt_const _ ((-3) * hb * wa * al ^ 2)).fun_div (((hasDerivAt_id' _).fun_pow 6).const_mul 4) (by positivity)
  rw [hder.deriv]
  field_simp
  ring

/-- The determinant Dets of the capacitance matrix of the two coupled resonators equals Ca·Cb + Ck·(Ca + Cb). -/
theorem capacitance_determinant_expanded (Ca Cb Ck Dets : ℝ) (hCa : 0 < Ca) (hCb : 0 < Cb) (hCk : 0 < Ck)
    (eDets : Dets = (Ca + Ck) * (Cb + Ck) - Ck ^ 2) :
    Dets = Ca * Cb + Ck * (Ca + Cb) := by
  subst eDets
  ring

end BilinearlyCoupledOscillatorsSecondOrderZero
